import Mathlib

/-!
# Unity-gain points of a subthreshold inverter

A static inverter has an n-channel device to ground and a p-channel device to the supply VDD. Both are in subthreshold, with the same slope factor n > 0 and the same current prefactor J, and no load current flows. With the thermal voltage vt = kT/q, the balanced currents are J·exp(Vin/(n·vt))·(1 − exp(−Vout/vt)) and J·exp((VDD − Vin)/(n·vt))·(1 − exp(−(VDD − Vout)/vt)). The unity-gain points are those where dVout/dVin = −1.

In the theorems, w = VDD/(2vt) > 0 is half the supply voltage in units of vt. C = (exp(w) + (1 + n)·exp(−w))/(n + 2) is the value that the unity-gain condition requires of cosh((Vout − VDD/2)/vt). D = (exp(w) − (1 + n)·exp(−w))/(n + 2) is the derivative of C with respect to w at fixed n.
-/

open Real

namespace UnityGainPointsOfASubthreshold

/-- For the value C of cosh((Vout − VDD/2)/vt) required at unity gain, C − 1 equals (exp(w) − 1)·(exp(w) − 1 − n) divided by (n + 2)·exp(w). -/
theorem unity_gain_cosh_sub_one_factored (n w C : ℝ) (hn : 0 < n) (hw : 0 < w) (eC : C = (exp w + (1 + n) * exp (-w)) / (n + 2)) :
    C - 1 = (exp w - 1) * (exp w - 1 - n) / ((n + 2) * exp w) := by
  subst eC
  simp only [Real.exp_add, Real.exp_sub, Real.exp_neg]
  field_simp
  ring

/-- The difference between cosh(w) and the value C of cosh((Vout − VDD/2)/vt) required at unity gain is n·sinh(w)/(n + 2). -/
theorem cosh_half_supply_sub_unity_gain_cosh (n w C : ℝ) (hn : 0 < n) (hw : 0 < w) (eC : C = (exp w + (1 + n) * exp (-w)) / (n + 2)) :
    cosh w - C = n * sinh w / (n + 2) := by
  subst eC
  simp only [Real.sinh_eq, Real.cosh_eq, Real.tanh_eq_sinh_div_cosh]
  field_simp
  ring

/-- The value C of cosh((Vout − VDD/2)/vt) required at unity gain and its derivative D with respect to w satisfy C² − 1 = D² − n²/(n + 2)². -/
theorem unity_gain_cosh_sq_sub_one_eq (n w C D : ℝ) (hn : 0 < n) (hw : 0 < w) (eC : C = (exp w + (1 + n) * exp (-w)) / (n + 2))
    (eD : D = (exp w - (1 + n) * exp (-w)) / (n + 2)) :
    C ^ 2 - 1 = D ^ 2 - n ^ 2 / (n + 2) ^ 2 := by
  subst eD eC
  simp only [Real.exp_add, Real.exp_sub, Real.exp_neg]
  field_simp
  ring

/-- At fixed w, the derivative of C with respect to the slope factor n is −2·sinh(w)/(n + 2)². -/
theorem deriv_unity_gain_cosh_slope_factor (n w : ℝ) (hn : 0 < n) (hw : 0 < w) :
    deriv (fun n ↦ (exp w + (1 + n) * exp (-w)) / (n + 2)) n = (-2) * sinh w / (n + 2) ^ 2 := by
  have hder : HasDerivAt (fun n ↦ (exp w + (1 + n) * exp (-w)) / (n + 2)) _ n :=
    ((((hasDerivAt_id' _).const_add 1).mul_const (exp (-w))).const_add (exp w)).fun_div ((hasDerivAt_id' _).add_const 2) (by positivity)
  rw [hder.deriv]
  simp only [Real.sinh_eq, Real.cosh_eq, Real.tanh_eq_sinh_div_cosh]
  field_simp
  ring

end UnityGainPointsOfASubthreshold
